import Mathlib

/-!
# Exponential autodoping tail from a trapped gas reservoir

An epitaxial layer grows at constant rate v from time t = 0, while dopant trapped in a gas reservoir at its surface is built into the solid or escapes to the main gas stream. No dopant is resupplied, and buried atoms stay in place. The reservoir has effective height d and holds ngas dopant atoms per gas volume at time t, initially n0. The constant k is the ratio of dopant concentration in the solid to that in the gas at the growing surface, and tau is the mean escape time without growth. At distance x from the original surface into the layer, formed at time x/v, the dopant concentration is prof. Linv is the reciprocal of the decay length of this profile. For two growth rates va and vb, sa and sb are each growth rate divided by its decay length.
-/

open Real

namespace ExponentialAutodopingTailFromATrapped

/-- The exponentially decaying gas concentration satisfies the reservoir balance: the rate of change of the dopant content per unit area equals minus the capture rate by the solid minus the escape rate to the main stream. -/
theorem exponential_gas_decay_satisfies_reservoir_balance (t k d v tau n0 ngas : ℝ) (ht : 0 < t) (hk : 0 < k) (hd : 0 < d) (hv : 0 < v)
    (htau : 0 < tau) (hn0 : 0 < n0) (engas : ngas = n0 * exp ((-(k * v / d + 1 / tau)) * t)) :
    d * deriv (fun t ↦ n0 * exp ((-(k * v / d + 1 / tau)) * t)) t = (-v) * k * ngas - d * ngas / tau := by
  subst engas
  have hder : HasDerivAt (fun t ↦ n0 * exp ((-(k * v / d + 1 / tau)) * t)) _ t :=
    ((hasDerivAt_id' _).const_mul (-(k * v / d + 1 / tau))).exp.const_mul n0
  rw [hder.deriv]
  field_simp
  ring

/-- The exponential gas concentration at time x/v, multiplied by k, equals the dopant profile k·n0·exp(−x·Linv). -/
theorem dopant_profile_from_gas_concentration (x k d v tau n0 Linv prof : ℝ) (hx : 0 < x) (hk : 0 < k) (hd : 0 < d) (hv : 0 < v)
    (htau : 0 < tau) (hn0 : 0 < n0) (eLinv : Linv = k / d + 1 / (v * tau))
    (eprof : prof = k * n0 * exp ((-x) * Linv)) :
    k * (n0 * exp ((-(k * v / d + 1 / tau)) * (x / v))) = prof := by
  subst eprof eLinv
  field_simp

/-- The captured fraction of the initial reservoir dose, written as k/(d·Linv), equals k·v·tau/(d + k·v·tau). -/
theorem captured_fraction_in_terms_of_growth_rate (k d v tau Linv : ℝ) (hk : 0 < k) (hd : 0 < d) (hv : 0 < v) (htau : 0 < tau)
    (eLinv : Linv = k / d + 1 / (v * tau)) :
    k / (d * Linv) = k * v * tau / (d + k * v * tau) := by
  subst eLinv
  field_simp
  ring

/-- The derivative of the decay length with respect to the growth rate v, at fixed k, d and tau, equals the squared decay length divided by v²·tau. -/
theorem deriv_decay_length_wrt_growth_rate (k d v tau Linv : ℝ) (hk : 0 < k) (hd : 0 < d) (hv : 0 < v) (htau : 0 < tau)
    (eLinv : Linv = k / d + 1 / (v * tau)) :
    deriv (fun v ↦ 1 / (k / d + 1 / (v * tau))) v = 1 / (Linv ^ 2 * v ^ 2 * tau) := by
  subst eLinv
  have hder : HasDerivAt (fun v ↦ 1 / (k / d + 1 / (v * tau))) _ v :=
    (hasDerivAt_const _ 1).fun_div (((hasDerivAt_const _ 1).fun_div ((hasDerivAt_id' _).mul_const tau) (by positivity)).const_add (k / d)) (by positivity)
  rw [hder.deriv]
  field_simp
  ring

/-- For two different growth rates with the same k, d and tau, the difference of sa and sb divided by the difference of the growth rates equals k/d. -/
theorem capture_coefficient_from_two_growth_rates (k d tau va vb sa sb : ℝ) (hk : 0 < k) (hd : 0 < d) (htau : 0 < tau) (hva : 0 < va)
    (hvb : 0 < vb) (hne : va - vb ≠ 0) (esa : sa = va * (k / d + 1 / (va * tau)))
    (esb : sb = vb * (k / d + 1 / (vb * tau))) :
    (sa - sb) / (va - vb) = k / d := by
  subst esb esa
  field_simp
  ring

/-- Subtracting va·k/d from the ratio sa of growth rate to decay length gives the escape rate 1/tau. -/
theorem escape_rate_from_growth_rate_and_decay_length (k d tau va sa : ℝ) (hk : 0 < k) (hd : 0 < d) (htau : 0 < tau) (hva : 0 < va)
    (esa : sa = va * (k / d + 1 / (va * tau))) :
    sa - va * k / d = 1 / tau := by
  subst esa
  field_simp
  ring

end ExponentialAutodopingTailFromATrapped
